import Mathlib

/-!
# Precession rates of transverse spin in a ferromagnet

Electrons with spin transverse to the magnetisation enter a ferromagnet through a flat interface. Majority and minority electrons have equal mass and spherical Fermi surfaces, of radii b + x and b, so x is the difference of the radii. Both spin waves of an electron are at the Fermi energy and share the in-plane wave vector, of magnitude q.

The minority wave vector normal to the interface is p, with q² = b² − p², and the majority one is p + w. Their difference w is the precession rate, the angle by which the transverse spin turns per unit depth. D is the square root of the difference of the squared Fermi radii, so D² = x(2b + x).

With equal weight for equal areas of the disk q < b, the normalised distribution of precession rates is g(w) = (D⁴ − w⁴)/(2b²w³), for w from x to D.
-/

open Real

namespace PrecessionRatesOfTransverseSpinIn

/-- If the minority normal wave vector is p = (D² − w²)/(2w), then the squares of the majority and minority normal wave vectors, p + w and p, differ by D². -/
theorem normal_wave_vectors_sq_difference (w D p : ℝ) (hw : 0 < w) (hD : 0 < D) (ep : p = (D ^ 2 - w ^ 2) / (2 * w)) :
    (p + w) ^ 2 - p ^ 2 = D ^ 2 := by
  subst ep
  field_simp
  ring

/-- The derivative of the squared in-plane wave vector q² with respect to the precession rate w, written as −2p dp/dw, equals (D⁴ − w⁴)/(2w³). -/
theorem deriv_in_plane_wave_vector_sq_by_precession_rate (w D p : ℝ) (hw : 0 < w) (hD : 0 < D) (ep : p = (D ^ 2 - w ^ 2) / (2 * w)) :
    (-2) * p * deriv (fun w ↦ (D ^ 2 - w ^ 2) / (2 * w)) w = (D ^ 4 - w ^ 4) / (2 * w ^ 3) := by
  subst ep
  have hder : HasDerivAt (fun w ↦ (D ^ 2 - w ^ 2) / (2 * w)) _ w :=
    (((hasDerivAt_id' _).fun_pow 2).const_sub (D ^ 2)).fun_div ((hasDerivAt_id' _).const_mul 2) (by positivity)
  rw [hder.deriv]
  ring

/-- At the lower edge w = x, the distribution of precession rates g has the value 2(b + x)/(bx). -/
theorem precession_rate_distribution_at_lower_edge (b x : ℝ) (hb : 0 < b) (hx : 0 < x) :
    ((x * (2 * b + x)) ^ 2 - x ^ 4) / (2 * b ^ 2 * x ^ 3) = 2 * (b + x) / (b * x) := by
  field_simp
  ring

end PrecessionRatesOfTransverseSpinIn
